import Mathlib

/-!
# Volume sensitivities for a periodically dumped solder bath

A well-mixed tin-silver solder bath of constant volume Vs forms a stable by-product at a constant rate. Whenever the by-product concentration reaches a fixed cap, a volume a of the bath is drained and replaced by fresh solution, in negligible time. The by-product leaves only with the drained liquid. Ts is the time between successive dumps, and Cs is the mean by-product concentration over one such interval, in mass per volume. The concentration rises linearly between dumps, so the cap is Cs / (1 − a/(2·Vs)) and the formation rate, in mass per time, is a·Cs / (Ts·(1 − a/(2·Vs))). The ratio a/Vs is the fraction of the bath replaced per dump. The relative sensitivity of a quantity to a variable means the variable times the derivative of the quantity's natural logarithm with respect to it, with the other variables held fixed.
-/

open Real

namespace VolumeSensitivitiesForAPeriodicallyDumped

/-- The relative sensitivity of the cap concentration, calculated from the mean concentration, to the dumped volume is f/(2 − f), where f = a/Vs is the fraction replaced per dump. -/
theorem cap_sensitivity_to_dumped_volume (Cs a Vs : ℝ) (hCs : 0 < Cs) (ha : 0 < a) (hVs : 0 < Vs) (hne : 1 - a / (2 * Vs) ≠ 0)
    (hne1 : 2 - a / Vs ≠ 0) :
    a * deriv (fun a ↦ log (Cs / (1 - a / (2 * Vs)))) a = a / Vs / (2 - a / Vs) := by
  have hder : HasDerivAt (fun a ↦ log (Cs / (1 - a / (2 * Vs)))) _ a :=
    ((hasDerivAt_const _ Cs).fun_div (((hasDerivAt_id' _).div_const (2 * Vs)).const_sub 1) hne).log (by positivity)
  rw [hder.deriv]
  field_simp
  ring

/-- The relative sensitivity of the cap concentration, calculated from the mean concentration, to the bath volume is −f/(2 − f), where f = a/Vs is the fraction replaced per dump. -/
theorem cap_sensitivity_to_bath_volume (Cs a Vs : ℝ) (hCs : 0 < Cs) (ha : 0 < a) (hVs : 0 < Vs) (hne : 1 - a / (2 * Vs) ≠ 0)
    (hne1 : 2 - a / Vs ≠ 0) :
    Vs * deriv (fun Vs ↦ log (Cs / (1 - a / (2 * Vs)))) Vs = (-(a / Vs)) / (2 - a / Vs) := by
  have hder : HasDerivAt (fun Vs ↦ log (Cs / (1 - a / (2 * Vs)))) _ Vs :=
    ((hasDerivAt_const _ Cs).fun_div (((hasDerivAt_const _ a).fun_div ((hasDerivAt_id' _).const_mul 2) (by positivity)).const_sub 1) hne).log (by positivity)
  rw [hder.deriv]
  field_simp
  ring

/-- The relative sensitivity of the by-product formation rate, calculated from the mean concentration and the dump interval, to the bath volume is −f/(2 − f), where f = a/Vs is the fraction replaced per dump. -/
theorem formation_rate_sensitivity_to_bath_volume (Cs Ts a Vs : ℝ) (hCs : 0 < Cs) (hTs : 0 < Ts) (ha : 0 < a) (hVs : 0 < Vs)
    (hne : Ts * (1 - a / (2 * Vs)) ≠ 0) (hne1 : 2 - a / Vs ≠ 0) :
    Vs * deriv (fun Vs ↦ log (a * Cs / (Ts * (1 - a / (2 * Vs))))) Vs = (-(a / Vs)) / (2 - a / Vs) := by
  have hder : HasDerivAt (fun Vs ↦ log (a * Cs / (Ts * (1 - a / (2 * Vs))))) _ Vs :=
    ((hasDerivAt_const _ (a * Cs)).fun_div ((((hasDerivAt_const _ a).fun_div ((hasDerivAt_id' _).const_mul 2) (by positivity)).const_sub 1).const_mul Ts) hne).log (by positivity)
  rw [hder.deriv]
  field_simp
  ring

end VolumeSensitivitiesForAPeriodicallyDumped
